import Mathlib

/-!
# Alloy composition and current density in the codeposition of two metals with Tafel kinetics

Metals A and B codeposit steadily with Tafel current densities iAs = kA·exp(pA·z) and iBs = kB·exp(pB·z). Prefactors kA, kB and coefficients pA, pB are constant; z = Fη/RT, with η the cathodic potential shift. With electron numbers vA, vB, metal A has mole fraction xAs and share yAs of the metal current (both yy when vA = vB). The sensitivity is d(A's mole fraction)/d ln(total current).

For pA = 2·pB, jj is the total current density over its reference value, aq is A's current share at that reference, sq = √(1+4·aq·jj/(1−aq)²), nu = vB/vA, and xq, yq are A's mole and charge fractions.

In one variant, a side reaction with Tafel current density iHs (prefactor kH, coefficient pH) carries share hsh of the total. In another, diffusion with limiting current density ww reduces B's current density to iBt.
-/

open Real

namespace AlloyCompositionAndCurrentDensityIn

/-- With mole fractions given by Faraday's law, the mole ratio of A to B in the film equals vB/vA times the ratio of their charge fractions. -/
theorem mole_ratio_eq_electron_ratio_mul_charge_ratio (pA pB kA kB vA vB z iAs iBs xAs yAs : ℝ) (hpA : 0 < pA) (hpB : 0 < pB) (hkA : 0 < kA)
    (hkB : 0 < kB) (hvA : 0 < vA) (hvB : 0 < vB) (hne : 1 - xAs ≠ 0) (hne1 : 1 - yAs ≠ 0)
    (eiAs : iAs = kA * exp (pA * z)) (eiBs : iBs = kB * exp (pB * z))
    (exAs : xAs = iAs / vA / (iAs / vA + iBs / vB)) (eyAs : yAs = iAs / (iAs + iBs)) :
    xAs / (1 - xAs) = vB / vA * yAs / (1 - yAs) := by
  subst eyAs exAs eiBs eiAs
  field_simp
  ring

/-- The derivative with respect to z of the logarithm of the sum of the two metal currents is the mean of the Tafel coefficients, weighted by the charge fractions. -/
theorem log_total_current_slope_eq_charge_weighted_coefficient (pA pB kA kB z iAs iBs yAs : ℝ) (hpA : 0 < pA) (hpB : 0 < pB) (hkA : 0 < kA)
    (hkB : 0 < kB) (eiAs : iAs = kA * exp (pA * z)) (eiBs : iBs = kB * exp (pB * z))
    (eyAs : yAs = iAs / (iAs + iBs)) :
    deriv (fun z ↦ log (kA * exp (pA * z) + kB * exp (pB * z))) z = yAs * pA + (1 - yAs) * pB := by
  subst eyAs eiBs eiAs
  have hder : HasDerivAt (fun z ↦ log (kA * exp (pA * z) + kB * exp (pB * z))) _ z :=
    ((((hasDerivAt_id' _).const_mul pA).exp.const_mul kA).fun_add (((hasDerivAt_id' _).const_mul pB).exp.const_mul kB)).log (by positivity)
  rw [hder.deriv]
  field_simp
  ring

/-- The derivative with respect to z of the logarithm of the mole ratio of A to B is pA − pB, whatever the electron numbers. -/
theorem log_mole_ratio_slope_eq_coefficient_difference (pA pB kA kB vA vB z : ℝ) (hpA : 0 < pA) (hpB : 0 < pB) (hkA : 0 < kA) (hkB : 0 < kB)
    (hvA : 0 < vA) (hvB : 0 < vB)
    (hne : 1 - kA * exp (pA * z) / vA / (kA * exp (pA * z) / vA + kB * exp (pB * z) / vB) ≠ 0) :
    deriv (fun z ↦ log (kA * exp (pA * z) / vA / (kA * exp (pA * z) / vA + kB * exp (pB * z) / vB) / (1 - kA * exp (pA * z) / vA / (kA * exp (pA * z) / vA + kB * exp (pB * z) / vB)))) z = pA - pB := by
  have hder : HasDerivAt (fun z ↦ log (kA * exp (pA * z) / vA / (kA * exp (pA * z) / vA + kB * exp (pB * z) / vB) / (1 - kA * exp (pA * z) / vA / (kA * exp (pA * z) / vA + kB * exp (pB * z) / vB)))) _ z :=
    ((((((hasDerivAt_id' _).const_mul pA).exp.const_mul kA).div_const vA).fun_div (((((hasDerivAt_id' _).const_mul pA).exp.const_mul kA).div_const vA).fun_add ((((hasDerivAt_id' _).const_mul pB).exp.const_mul kB).div_const vB)) (by positivity)).fun_div ((((((hasDerivAt_id' _).const_mul pA).exp.const_mul kA).div_const vA).fun_div (((((hasDerivAt_id' _).const_mul pA).exp.const_mul kA).div_const vA).fun_add ((((hasDerivAt_id' _).const_mul pB).exp.const_mul kB).div_const vB)) (by positivity)).const_sub 1) hne).log (by positivity)
  rw [hder.deriv]
  field_simp
  ring

/-- For equal electron numbers, the sensitivity expression yy(1 − yy)(pA − pB)/(yy·pA + (1 − yy)·pB) can be written as (pA − pB)/(pA/(1 − yy) + pB/yy). -/
theorem sensitivity_alternative_form_for_equal_electron_numbers (pA pB yy : ℝ) (hpA : 0 < pA) (hpB : 0 < pB) (hyy : 0 < yy)
    (hne : yy * pA + (1 - yy) * pB ≠ 0) (hne1 : pA / (1 - yy) + pB / yy ≠ 0)
    (hne2 : 1 - yy ≠ 0) :
    yy * (1 - yy) * (pA - pB) / (yy * pA + (1 - yy) * pB) = (pA - pB) / (pA / (1 - yy) + pB / yy) := by
  field_simp

/-- The denominator pA/(1 − yy) + pB/yy of the sensitivity equals (√pA + √pB)² plus the square of yy·√pA − (1 − yy)·√pB divided by yy(1 − yy). -/
theorem sensitivity_denominator_completed_square (pA pB yy : ℝ) (hpA : 0 < pA) (hpB : 0 < pB) (hyy : 0 < yy) (hne : 1 - yy ≠ 0)
    (hne1 : yy * (1 - yy) ≠ 0) :
    pA / (1 - yy) + pB / yy = (√pA + √pB) ^ 2 + (yy * √pA - (1 - yy) * √pB) ^ 2 / (yy * (1 - yy)) := by
  grind

/-- In the model with pA = 2·pB, jj times the derivative of the square root sq with respect to jj, that is, its slope in ln jj, equals (sq² − 1)/(2·sq). -/
theorem root_slope_in_log_current (jj aq sq : ℝ) (hjj : 0 < jj) (haq : 0 < aq) (hne : (1 - aq) ^ 2 ≠ 0) (hne1 : 2 * sq ≠ 0)
    (esq : sq = √(1 + 4 * aq * jj / (1 - aq) ^ 2)) :
    jj * deriv (fun jj ↦ √(1 + 4 * aq * jj / (1 - aq) ^ 2)) jj = (sq ^ 2 - 1) / (2 * sq) := by
  subst esq
  have hder : HasDerivAt (fun jj ↦ √(1 + 4 * aq * jj / (1 - aq) ^ 2)) _ jj :=
    ((((hasDerivAt_id' _).const_mul (4 * aq)).div_const ((1 - aq) ^ 2)).const_add 1).sqrt (by positivity)
  rw [hder.deriv]
  rw [Real.sq_sqrt (by positivity)]
  ring

/-- In the model with pA = 2·pB, where A has mole fraction xq = nu(sq − 1)/(2 + nu(sq − 1)), the product of the two mole fractions is 2·nu(sq − 1)/(2 + nu(sq − 1))². -/
theorem mole_fraction_product_in_terms_of_root (jj nu aq sq xq : ℝ) (hjj : 0 < jj) (hnu : 0 < nu) (haq : 0 < aq)
    (hne : (1 - aq) ^ 2 ≠ 0) (hne1 : 2 + nu * (sq - 1) ≠ 0)
    (hne2 : (2 + nu * (sq - 1)) ^ 2 ≠ 0) (esq : sq = √(1 + 4 * aq * jj / (1 - aq) ^ 2))
    (exq : xq = nu * (sq - 1) / (2 + nu * (sq - 1))) :
    xq * (1 - xq) = 2 * nu * (sq - 1) / (2 + nu * (sq - 1)) ^ 2 := by
  subst exq esq
  field_simp
  ring

/-- In the model with pA = 2·pB, where A has charge fraction yq = (sq − 1)/(sq + 1), the factor 1/(1 + yq) of the sensitivity equals (sq + 1)/(2·sq). -/
theorem inverse_one_add_charge_fraction_in_terms_of_root (jj aq sq yq : ℝ) (hjj : 0 < jj) (haq : 0 < aq) (hne : (1 - aq) ^ 2 ≠ 0)
    (hne1 : sq + 1 ≠ 0) (hne2 : 1 + yq ≠ 0) (hne3 : 2 * sq ≠ 0)
    (esq : sq = √(1 + 4 * aq * jj / (1 - aq) ^ 2)) (eyq : yq = (sq - 1) / (sq + 1)) :
    1 / (1 + yq) = (sq + 1) / (2 * sq) := by
  subst eyq esq
  grind

/-- The expression yy(1 − yy)/(1 + yy), which is the sensitivity for pA = 2·pB and equal electron numbers, has derivative (1 − 2·yy − yy²)/(1 + yy)² with respect to yy. -/
theorem sensitivity_derivative_in_charge_fraction (yy : ℝ) (hyy : 0 < yy) :
    deriv (fun yy ↦ yy * (1 - yy) / (1 + yy)) yy = (1 - 2 * yy - yy ^ 2) / (1 + yy) ^ 2 := by
  have hder : HasDerivAt (fun yy ↦ yy * (1 - yy) / (1 + yy)) _ yy :=
    ((hasDerivAt_id' _).fun_mul ((hasDerivAt_id' _).const_sub 1)).fun_div ((hasDerivAt_id' _).const_add 1) (by positivity)
  rw [hder.deriv]
  ring

/-- With a Tafel side reaction, the derivative with respect to z of the logarithm of the total current is 1 − hsh times the charge-weighted mean of the two metals' coefficients, plus hsh·pH. -/
theorem log_total_current_slope_with_side_reaction (pA pB kA kB pH kH z iAs iBs iHs hsh yAs : ℝ) (hpA : 0 < pA) (hpB : 0 < pB)
    (hkA : 0 < kA) (hkB : 0 < kB) (hpH : 0 < pH) (hkH : 0 < kH)
    (eiAs : iAs = kA * exp (pA * z)) (eiBs : iBs = kB * exp (pB * z))
    (eiHs : iHs = kH * exp (pH * z)) (ehsh : hsh = iHs / (iAs + iBs + iHs))
    (eyAs : yAs = iAs / (iAs + iBs)) :
    deriv (fun z ↦ log (kA * exp (pA * z) + kB * exp (pB * z) + kH * exp (pH * z))) z = (1 - hsh) * (yAs * pA + (1 - yAs) * pB) + hsh * pH := by
  subst eyAs ehsh eiHs eiBs eiAs
  have hder : HasDerivAt (fun z ↦ log (kA * exp (pA * z) + kB * exp (pB * z) + kH * exp (pH * z))) _ z :=
    (((((hasDerivAt_id' _).const_mul pA).exp.const_mul kA).fun_add (((hasDerivAt_id' _).const_mul pB).exp.const_mul kB)).fun_add (((hasDerivAt_id' _).const_mul pH).exp.const_mul kH)).log (by positivity)
  rw [hder.deriv]
  field_simp
  ring

/-- The current density iBt = iBs/(1 + iBs/ww) equals the Tafel current density iBs times 1 − iBt/ww, the ratio of B's surface to bulk concentration. -/
theorem depleted_current_eq_tafel_current_mul_depletion_factor (pB kB z ww iBs iBt : ℝ) (hpB : 0 < pB) (hkB : 0 < kB) (hww : 0 < ww)
    (eiBs : iBs = kB * exp (pB * z)) (eiBt : iBt = iBs / (1 + iBs / ww)) :
    iBt = iBs * (1 - iBt / ww) := by
  subst eiBt eiBs
  field_simp
  ring

/-- With diffusion limitation, the derivative with respect to z of the logarithm of B's current density is its Tafel coefficient pB times the factor 1 − iBt/ww. -/
theorem log_depleted_current_slope (pB kB z ww iBs iBt : ℝ) (hpB : 0 < pB) (hkB : 0 < kB) (hww : 0 < ww)
    (eiBs : iBs = kB * exp (pB * z)) (eiBt : iBt = iBs / (1 + iBs / ww)) :
    deriv (fun z ↦ log (kB * exp (pB * z) / (1 + kB * exp (pB * z) / ww))) z = pB * (1 - iBt / ww) := by
  subst eiBt eiBs
  have hder : HasDerivAt (fun z ↦ log (kB * exp (pB * z) / (1 + kB * exp (pB * z) / ww))) _ z :=
    ((((hasDerivAt_id' _).const_mul pB).exp.const_mul kB).fun_div (((((hasDerivAt_id' _).const_mul pB).exp.const_mul kB).div_const ww).const_add 1) (by positivity)).log (by positivity)
  rw [hder.deriv]
  field_simp

end AlloyCompositionAndCurrentDensityIn
